import Mathlib

/-!
# Cross-plane heat conduction in a gray film: series formula and flux bounds

Phonons carry heat steadily across an isotropic gray film between black contacts differing in temperature by ΔT (Boltzmann equation, relaxation-time collisions, linear response). Ls is the thickness, Las the mean free path, vv the phonon speed, Cs the volumetric heat capacity, k = Cs·vv·Las/3 the bulk conductivity, tau = Ls/Las, z the depth in mean free paths, and mu the direction cosine.

The dimensionless directional temperature has parts u (even in mu) and w (odd). In the linear profile, bb is u at z = 0, gg is −du/dz, and wlin is w. The reduced flux j is the heat flux divided by Cs·vv·ΔT; js is its series approximation, from averaging the contact conditions. Variational bounds, not proved here, give 1/(3·tau+9/2) ≤ j ≤ js and j ≥ ∫₀¹ mu²/(tau+2·mu) dmu. sopt is the total drop across the film of a trial u linear in z.
-/

open Real

namespace CrossPlaneHeatConductionInA

/-- The linear profile u = bb − gg·z with odd part wlin = gg·mu satisfies the transport equation mu·du/dz + w = 0. -/
theorem linear_profile_solves_first_transport_equation (mu z gg bb wlin : ℝ) (hmu : 0 < mu) (hz : 0 < z) (hgg : 0 < gg) (hbb : 0 < bb)
    (ewlin : wlin = gg * mu) :
    mu * deriv (fun z ↦ bb - gg * z) z + wlin = 0 := by
  subst ewlin
  have hder : HasDerivAt (fun z ↦ bb - gg * z) _ z :=
    ((hasDerivAt_id' _).const_mul gg).const_sub bb
  rw [hder.deriv]
  ring

/-- The thickness divided by the sum of the diffusive resistance Ls/k and the ballistic resistance 4/(Cs·vv) equals k/(1 + (4/3)·Las/Ls). -/
theorem conductivity_from_series_resistances (Cs vv Ls Las : ℝ) (hCs : 0 < Cs) (hvv : 0 < vv) (hLs : 0 < Ls) (hLas : 0 < Las) :
    Ls / (Ls / (Cs * vv * Las / 3) + 4 / (Cs * vv)) = Cs * vv * Las / 3 / (1 + 4 / 3 * Las / Ls) := by
  field_simp

/-- The conductivity Cs·vv·Ls·js given by the series flux js = 1/(3·Ls/Las + 4) equals k/(1 + (4/3)·Las/Ls). -/
theorem conductivity_from_series_flux (Cs vv Ls Las : ℝ) (hCs : 0 < Cs) (hvv : 0 < vv) (hLs : 0 < Ls) (hLas : 0 < Las) :
    Cs * vv * Ls * (1 / (3 * (Ls / Las) + 4)) = Cs * vv * Las / 3 / (1 + 4 / 3 * Las / Ls) := by
  field_simp

/-- The integrand mu²/(tau + 2·mu) of the lower bound on the flux splits into mu/2 − tau/4 + tau²/(4·(tau + 2·mu)). -/
theorem lower_bound_integrand_partial_fractions (mu tau : ℝ) (hmu : 0 < mu) (htau : 0 < tau) :
    mu ^ 2 / (tau + 2 * mu) = mu / 2 - tau / 4 + tau ^ 2 / (4 * (tau + 2 * mu)) := by
  field_simp
  ring

/-- For the trial drop sopt = tau/(tau + 2·mu), the gradient term mu²·sopt²/tau and the contact term mu·(1 − sopt)²/2 of the variational upper bound's integrand add up to the lower bound's integrand mu²/(tau + 2·mu). -/
theorem gradient_and_contact_terms_sum_to_lower_bound_integrand (mu tau sopt : ℝ) (hmu : 0 < mu) (htau : 0 < tau) (esopt : sopt = tau / (tau + 2 * mu)) :
    mu ^ 2 * sopt ^ 2 / tau + mu * (1 - sopt) ^ 2 / 2 = mu ^ 2 / (tau + 2 * mu) := by
  subst esopt
  field_simp
  ring

/-- The series flux js = 1/(3·tau + 4) exceeds the value 1/(3·tau + 9/2) of the simple lower bound by the relative amount 1/(6·tau + 8). -/
theorem series_flux_relative_excess_over_simple_lower_bound (tau js : ℝ) (htau : 0 < tau) (ejs : js = 1 / (3 * tau + 4)) :
    (3 * tau + 9 / 2) * js - 1 = 1 / (6 * tau + 8) := by
  subst ejs
  field_simp
  ring

end CrossPlaneHeatConductionInA
